import Mathlib

/-!
# Mean test time of an amplifier when testing stops at the first fail

An amplifier undergoes three tests in sequence, and the tester stops at the first fail. The outcomes are independent, and a started test takes its full duration whether it is passed or failed. In running order, the tests have durations t1, t2, t3 and fail probabilities p1, p2, p3. They are reached with probabilities 1, 1 − p1 and (1 − p1)(1 − p2), so the mean time per amplifier is T3 = t1 + (1 − p1)·t2 + (1 − p1)(1 − p2)·t3. The yield, the fraction passing all tests, is (1 − p1)(1 − p2)(1 − p3). In the theorem on swapping, the indices 1 and 2 label any two neighbouring tests, and Q is the probability that this pair is reached.
-/

open Real

namespace MeanTestTimeOfAnAmplifier

/-- Weighting the elapsed times t1, t1 + t2 and t1 + t2 + t3 by the probabilities that testing ends after the first, second and third test, and adding them, gives the mean time T3. -/
theorem mean_time_eq_sum_over_stopping_points (p1 p2 t1 t2 t3 T3 : ℝ) (hp1 : 0 < p1) (hp2 : 0 < p2) (ht1 : 0 < t1) (ht2 : 0 < t2)
    (ht3 : 0 < t3) (eT3 : T3 = t1 + (1 - p1) * t2 + (1 - p1) * (1 - p2) * t3) :
    p1 * t1 + (1 - p1) * p2 * (t1 + t2) + (1 - p1) * (1 - p2) * (t1 + t2 + t3) = T3 := by
  subst eT3
  ring

/-- For two neighbouring tests reached with probability Q, their contribution to the mean time with test 1 first, minus their contribution with test 2 first, is Q·(p2·t1 − p1·t2). -/
theorem time_difference_on_swapping_neighbouring_tests (p1 p2 t1 t2 Q : ℝ) (hp1 : 0 < p1) (hp2 : 0 < p2) (ht1 : 0 < t1) (ht2 : 0 < t2)
    (hQ : 0 < Q) :
    Q * (t1 + (1 - p1) * t2) - Q * (t2 + (1 - p2) * t1) = Q * (p2 * t1 - p1 * t2) := by
  ring

/-- At fixed order, the derivative of the mean time of the three tests with respect to the second test's fail probability p2 is −(1 − p1)·t3. -/
theorem mean_time_derivative_wrt_second_fail_probability (p1 p2 t1 t2 t3 : ℝ) (hp1 : 0 < p1) (hp2 : 0 < p2) (ht1 : 0 < t1) (ht2 : 0 < t2)
    (ht3 : 0 < t3) :
    deriv (fun p2 ↦ t1 + (1 - p1) * t2 + (1 - p1) * (1 - p2) * t3) p2 = (-(1 - p1)) * t3 := by
  have hder : HasDerivAt (fun p2 ↦ t1 + (1 - p1) * t2 + (1 - p1) * (1 - p2) * t3) _ p2 :=
    ((((hasDerivAt_id' _).const_sub 1).const_mul (1 - p1)).mul_const t3).const_add (t1 + (1 - p1) * t2)
  rw [hder.deriv]
  ring

/-- For nonzero yield, the mean time T3 divided by the yield equals the sum, over the three tests, of each duration divided by the probability of passing that test and all later ones. -/
theorem mean_time_over_yield_eq_sum_over_tests (p1 p2 p3 t1 t2 t3 T3 : ℝ) (hp1 : 0 < p1) (hp2 : 0 < p2) (hp3 : 0 < p3) (ht1 : 0 < t1)
    (ht2 : 0 < t2) (ht3 : 0 < t3) (hne : (1 - p1) * (1 - p2) * (1 - p3) ≠ 0)
    (hne1 : (1 - p2) * (1 - p3) ≠ 0) (hne2 : 1 - p3 ≠ 0)
    (eT3 : T3 = t1 + (1 - p1) * t2 + (1 - p1) * (1 - p2) * t3) :
    T3 / ((1 - p1) * (1 - p2) * (1 - p3)) = t1 / ((1 - p1) * (1 - p2) * (1 - p3)) + t2 / ((1 - p2) * (1 - p3)) + t3 / (1 - p3) := by
  subst eT3
  grind

end MeanTestTimeOfAnAmplifier
